import Mathlib

/-!
# Oxygen vacancy costs and occupancy in a gate oxide

An oxide between a metal gate and silicon is annealed at temperature T. Its oxygen equilibrates with a sink, and its vacancy electrons with the gate. Vacancies interact only electrostatically.

Gs is the free energy of forming a neutral vacancy and placing its oxygen in the sink. E1s and E2s are the free energies of lifting the vacancy's first and second electron to the local vacuum level; ph is the depth of the gate Fermi level below that level. Singly and doubly charged vacancies, having passed electrons to the gate, cost g₁ = Gs+E1s−ph and g₂ = Gs+E1s+E2s−2·ph. The limiting depth is defined as Φ_lim = (E1s+E2s)/2+Gs/2.

With ideal mixing of intact sites and doubly charged vacancies, the vacant fraction is f = 1/(1+exp(y)), where y = g₂/(k_B·T) and k_B is Boltzmann's constant.
-/

open Real

namespace OxygenVacancyCostsAndOccupancyIn

/-- The cost g₂ of a doubly charged vacancy equals 2(Φ_lim − ph), twice the difference between the limiting depth and the local depth of the gate Fermi level. -/
theorem doubly_charged_cost_eq_twice_limit_minus_depth (Gs E1s E2s ph : ℝ) (hGs : 0 < Gs) (hE1s : 0 < E1s) (hE2s : 0 < E2s) (hph : 0 < ph) :
    Gs + E1s + E2s - 2 * ph = 2 * ((E1s + E2s) / 2 + Gs / 2 - ph) := by
  ring

/-- When the gate Fermi level lies at the depth Φ_lim, the cost g₁ of a singly charged vacancy equals (Gs − (E2s − E1s))/2. -/
theorem singly_charged_cost_at_limiting_depth (Gs E1s E2s : ℝ) (hGs : 0 < Gs) (hE1s : 0 < E1s) (hE2s : 0 < E2s) :
    Gs + E1s - ((E1s + E2s) / 2 + Gs / 2) = (Gs - (E2s - E1s)) / 2 := by
  ring

/-- The difference Φ_lim − E2s, which is the cost difference g₁ − g₂ when the gate Fermi level lies at the depth Φ_lim, equals (Gs − (E2s − E1s))/2. -/
theorem singly_minus_doubly_charged_cost_at_limiting_depth (Gs E1s E2s : ℝ) (hGs : 0 < Gs) (hE1s : 0 < E1s) (hE2s : 0 < E2s) :
    (E1s + E2s) / 2 + Gs / 2 - E2s = (Gs - (E2s - E1s)) / 2 := by
  ring

/-- For the vacant fraction f = 1/(1 + exp(y)), the ratio f/(1 − f) of vacant to intact sites equals the Boltzmann factor exp(−y). -/
theorem vacant_to_intact_ratio_eq_boltzmann_factor (y : ℝ) (hne : 1 - 1 / (1 + exp y) ≠ 0) :
    1 / (1 + exp y) / (1 - 1 / (1 + exp y)) = exp (-y) := by
  simp only [Real.exp_add, Real.exp_sub, Real.exp_neg]
  field_simp
  ring

/-- The derivative of ln(1 + exp(−y)) with respect to the scaled vacancy cost y equals −1/(1 + exp(y)), the negative of the vacant fraction f. -/
theorem deriv_log_one_add_boltzmann_factor_eq_neg_vacant_fraction (y : ℝ) :
    deriv (fun y ↦ log (1 + exp (-y))) y = (-1) / (1 + exp y) := by
  have hder : HasDerivAt (fun y ↦ log (1 + exp (-y))) _ y :=
    ((hasDerivAt_id' _).fun_neg.exp.const_add 1).log (by positivity)
  rw [hder.deriv]
  simp only [Real.exp_add, Real.exp_sub, Real.exp_neg]
  field_simp
  ring

end OxygenVacancyCostsAndOccupancyIn
